import Mathlib

/-!
# Channel charge of a velocity-saturated MOSFET from two sites

An n-channel MOSFET is in saturation. Its mobile charge per area is −Cox (v − V), with V the channel potential relative to the source, Cox the gate capacitance per area and v the gate voltage minus the threshold voltage. Electrons drift at speed μE/(1 + E/Ec) in the lateral field E, with μ and Ec constant. The drain voltage at which the current saturates is d = k (z − 1), where k is Ec times the channel length and z = √(1 + 2v/k).

Two sites represent the channel. They carry the fractions a1 and a2 of the total gate capacitance C and lie at p1 and p2, the distances from the source divided by the channel length. With w1 = √(1 − p1) and w2 = √(1 − p2), their potentials are d (1 − w1) and d (1 − w2). The drain's part of the charge is weighted by relative position. Charges are in units of −C.
-/

open Real

namespace ChannelChargeOfAVelocitySaturated

/-- The charges of the two sites add up to v − d/3, in units of −C. -/
theorem two_site_total_charge (v d a1 a2 w1 w2 : ℝ) (hv : 0 < v) (hd : 0 < d) (ea1 : a1 = 1 / 2 + √6 / 18)
    (ea2 : a2 = 1 / 2 - √6 / 18) (ew1 : w1 = (6 + √6) / 10) (ew2 : w2 = (6 - √6) / 10) :
    a1 * (v - d * (1 - w1)) + a2 * (v - d * (1 - w2)) = v - d / 3 := by
  subst ew2 ew1 ea2 ea1
  grind

/-- The charges of the two sites, each weighted by its relative position, add up to v/2 − 7d/30, in units of −C. This is the drain's part of the channel charge. -/
theorem two_site_drain_charge (v d a1 a2 w1 p1 w2 p2 : ℝ) (hv : 0 < v) (hd : 0 < d) (ea1 : a1 = 1 / 2 + √6 / 18)
    (ea2 : a2 = 1 / 2 - √6 / 18) (ew1 : w1 = (6 + √6) / 10) (ep1 : p1 = 1 - w1 ^ 2)
    (ew2 : w2 = (6 - √6) / 10) (ep2 : p2 = 1 - w2 ^ 2) :
    p1 * a1 * (v - d * (1 - w1)) + p2 * a2 * (v - d * (1 - w2)) = v / 2 - 7 * d / 30 := by
  subst ep2 ew2 ep1 ew1 ea2 ea1
  grind

/-- The derivative of the saturation channel charge, in units of −C, with respect to v is 1 − 1/(3√(1 + 2v/k)). Here the saturation voltage changes along with v. -/
theorem deriv_saturation_charge_wrt_overdrive (v k : ℝ) (hv : 0 < v) (hk : 0 < k) :
    deriv (fun v ↦ v - k * (√(1 + 2 * v / k) - 1) / 3) v = 1 - 1 / (3 * √(1 + 2 * v / k)) := by
  have hder : HasDerivAt (fun v ↦ v - k * (√(1 + 2 * v / k) - 1) / 3) _ v :=
    (hasDerivAt_id' _).fun_sub ((((((((hasDerivAt_id' _).const_mul 2).div_const k).const_add 1).sqrt (by positivity)).sub_const 1).const_mul k).div_const 3)
  rw [hder.deriv]
  field_simp

/-- The drain's part of the channel charge, divided by the total channel charge, is (15z + 1)/(10(3z + 1)) when the total is not zero. -/
theorem drain_charge_fraction_at_saturation (z : ℝ) (hz : 0 < z) (hne : (z ^ 2 - 1) / 2 - (z - 1) / 3 ≠ 0) :
    ((z ^ 2 - 1) / 4 - 7 * (z - 1) / 30) / ((z ^ 2 - 1) / 2 - (z - 1) / 3) = (15 * z + 1) / (10 * (3 * z + 1)) := by
  grind

end ChannelChargeOfAVelocitySaturated
